import Mathlib

/-!
# Silane growth on Si(100) with second-order H₂ desorption

Silicon grows from silane on Si(100) at steady state, with random site occupation. Each reacting SiH₄ needs two free sites and adds one Si and four H; hydrogen leaves only as H₂, by second-order desorption.

Here s is the bare-surface reaction probability, f the silane flux, q the desorption rate constant, n the site density and ths the hydrogen coverage. The growth rate is R = s·f·(1−ths)². The hydrogen balance 4R = 2·q·n·ths² gives ths = √us/(1+√us), taken as a premise, where us (also written u) is 2·s·f/(q·n). The reduced growth rate is g = R/(q·n/2).

At temperature t, q = ν·exp(−b/t), with prefactor ν and b = E/k_B, the desorption activation energy over Boltzmann's constant. With w = 2·s·f/(ν·n), u = w·exp(b/t), and yt = √u. Derivatives are taken with respect to u, or to t at fixed w and b.
-/

open Real

namespace SilaneGrowthOnSiWithSecond

/-- At the hydrogen coverage ths = √us/(1+√us), the growth rate s·f·(1−ths)² equals s·f/(1+√us)². -/
theorem growth_rate_from_steady_coverage (s f q n us ths : ℝ) (hs : 0 < s) (hf : 0 < f) (hq : 0 < q) (hn : 0 < n)
    (eus : us = 2 * s * f / (q * n)) (eths : ths = √us / (1 + √us)) :
    s * f * (1 - ths) ^ 2 = s * f / (1 + √us) ^ 2 := by
  subst eths eus
  field_simp
  ring

/-- The growth rate s·f/(1+√us)² equals q·n/2 times us/(1+√us)², a function of the ratio us = 2·s·f/(q·n) alone. -/
theorem growth_rate_scaling_form (s f q n us : ℝ) (hs : 0 < s) (hf : 0 < f) (hq : 0 < q) (hn : 0 < n)
    (eus : us = 2 * s * f / (q * n)) :
    s * f / (1 + √us) ^ 2 = q * n / 2 * (us / (1 + √us) ^ 2) := by
  subst eus
  field_simp

/-- The logarithmic slope (u/g)·dg/du of the reduced growth rate g = u/(1+√u)², which is the local order in silane flux, equals 1/(1+√u), the fraction of free sites. -/
theorem flux_order_eq_free_site_fraction (u g : ℝ) (hu : 0 < u) (eg : g = u / (1 + √u) ^ 2) :
    u * deriv (fun u ↦ u / (1 + √u) ^ 2) u / g = 1 / (1 + √u) := by
  subst eg
  have hder : HasDerivAt (fun u ↦ u / (1 + √u) ^ 2) _ u :=
    (hasDerivAt_id' _).fun_div ((((hasDerivAt_id' _).sqrt (by positivity)).const_add 1).fun_pow 2) (by positivity)
  rw [hder.deriv]
  grind

/-- For R/(s·f) = 1/(1+√(w·exp(b/t)))², t² times the temperature derivative of its logarithm equals b·yt/(1+yt). That is, the apparent activation energy of growth over k_B is b times the hydrogen coverage yt/(1+yt). -/
theorem apparent_activation_energy_eq_coverage_mul_desorption_energy (t w b yt : ℝ) (ht : 0 < t) (hw : 0 < w) (hb : 0 < b) (eyt : yt = √(w * exp (b / t))) :
    t ^ 2 * deriv (fun t ↦ log (1 / (1 + √(w * exp (b / t))) ^ 2)) t = b * yt / (1 + yt) := by
  subst eyt
  have hder : HasDerivAt (fun t ↦ log (1 / (1 + √(w * exp (b / t))) ^ 2)) _ t :=
    ((hasDerivAt_const _ 1).fun_div ((((((hasDerivAt_const _ b).fun_div (hasDerivAt_id' _) (by positivity)).exp.const_mul w).sqrt (by positivity)).const_add 1).fun_pow 2) (by positivity)).log (by positivity)
  rw [hder.deriv]
  field_simp
  rw [Real.sq_sqrt (by positivity)]
  ring

end SilaneGrowthOnSiWithSecond
